import Mathlib

/-!
# Curvature and pointwise Stoney estimate outside a confined film misfit

A free, isotropic, linearly elastic circular wafer (radius a, thickness hh, Young's modulus Em, Poisson's ratio v) carries a thin film of thickness t with axisymmetric, equibiaxial misfit. Linear Kirchhoff plate theory applies. The misfit is confined to a central disc, and r is the radial position in the ring outside it. f0 is the film force per unit length averaged over the whole wafer, taken positive (tensile). Ss = Em·hh²/(6(1 − v²)) is a stiffness, Ysym = Em/(1 − v) is the wafer's biaxial modulus, and bs = (1 − v)/(1 + v).

The plate solution in the ring is taken as given: the slope is r·f0·(bs + a²/r²)/(2·Ss), and the sum of radial and tangential curvatures is bs·f0/Ss. The radial curvature is the slope's derivative with respect to r. The pointwise Stoney estimate of film stress is Ysym·hh²/(12t) times the curvature sum.
-/

open Real

namespace CurvatureAndPointwiseStoneyEstimateOutside

/-- Differentiating the slope r·f0·(bs + a²/r²)/(2·Ss) of the misfit-free outer ring with respect to r gives the radial curvature f0·(bs − a²/r²)/(2·Ss). -/
theorem radial_curvature_in_outer_ring (r a Em hh f0 v Ss bs : ℝ) (hr : 0 < r) (ha : 0 < a) (hEm : 0 < Em) (hhh : 0 < hh)
    (hf0 : 0 < f0) (hv : 0 < v) (hne : 6 * (1 - v ^ 2) ≠ 0)
    (hne1 : 2 * (Em * hh ^ 2 / (6 * (1 - v ^ 2))) ≠ 0) (hne2 : 2 * Ss ≠ 0)
    (eSs : Ss = Em * hh ^ 2 / (6 * (1 - v ^ 2))) (ebs : bs = (1 - v) / (1 + v)) :
    deriv (fun r ↦ r * f0 * ((1 - v) / (1 + v) + a ^ 2 / r ^ 2) / (2 * (Em * hh ^ 2 / (6 * (1 - v ^ 2))))) r = f0 * (bs - a ^ 2 / r ^ 2) / (2 * Ss) := by
  subst ebs eSs
  have hder : HasDerivAt (fun r ↦ r * f0 * ((1 - v) / (1 + v) + a ^ 2 / r ^ 2) / (2 * (Em * hh ^ 2 / (6 * (1 - v ^ 2))))) _ r :=
    (((hasDerivAt_id' _).mul_const f0).fun_mul (((hasDerivAt_const _ (a ^ 2)).fun_div ((hasDerivAt_id' _).fun_pow 2) (by positivity)).const_add ((1 - v) / (1 + v)))).div_const (2 * (Em * hh ^ 2 / (6 * (1 - v ^ 2))))
  rw [hder.deriv]
  field_simp
  ring

/-- Applied to the curvature sum bs·f0/Ss of the misfit-free outer ring, the pointwise Stoney formula gives the stress (1 − v)·f0/(2t). This is (1 − v)/2 times the wafer-averaged film stress f0/t. -/
theorem pointwise_stoney_estimate_in_outer_ring (Em hh t f0 v Ss Ysym bs : ℝ) (hEm : 0 < Em) (hhh : 0 < hh) (ht : 0 < t) (hf0 : 0 < f0)
    (hv : 0 < v) (hne : 6 * (1 - v ^ 2) ≠ 0) (hne1 : 1 - v ≠ 0) (hne2 : Ss ≠ 0)
    (eSs : Ss = Em * hh ^ 2 / (6 * (1 - v ^ 2))) (eYsym : Ysym = Em / (1 - v))
    (ebs : bs = (1 - v) / (1 + v)) :
    Ysym * hh ^ 2 / (12 * t) * bs * f0 / Ss = (1 - v) * f0 / (2 * t) := by
  subst ebs eYsym eSs
  field_simp
  ring

end CurvatureAndPointwiseStoneyEstimateOutside
